import Mathlib

/-!
# Steady and oscillatory convection in a rotating layer

A horizontal fluid layer of depth H, heated from below, rotates about the vertical at angular speed Ω. The Boussinesq equations are linearized about rest; both faces are stress-free and isothermal. Lengths are in units of H, rates in units of ν/H².

A mode has horizontal wavenumber k, vertical wavenumber b = nπ (n ≥ 1) and q = b² + k². Here p = ν/κ is the Prandtl number (viscosity ν over thermal diffusivity κ), t = 4Ω²H⁴/ν² the Taylor number and ra the Rayleigh number. The growth rate s obeys p s³ + c2 s² + c1 s + c0 = 0. Rs and Ro are the mode's Rayleigh numbers for steady and oscillatory onset, and om2 is the squared angular frequency at ra = Ro, where positive. For the lowest mode, b = π, x stands for k².
-/

open Real

namespace SteadyAndOscillatoryConvectionInA

/-- The constant coefficient c0 of the growth-rate cubic equals k² times the amount by which the Rayleigh number lies below the steady threshold Rs. -/
theorem constant_coefficient_eq_distance_to_steady_threshold (k b t ra q Rs c0 : ℝ) (hk : 0 < k) (hb : 0 < b) (ht : 0 < t) (hra : 0 < ra)
    (eq : q = b ^ 2 + k ^ 2) (eRs : Rs = (q ^ 3 + b ^ 2 * t) / k ^ 2)
    (ec0 : c0 = q ^ 3 + b ^ 2 * t - ra * k ^ 2) :
    c0 = k ^ 2 * (Rs - ra) := by
  subst ec0 eRs eq
  field_simp

/-- The Hurwitz expression c2·c1 − p·c0 equals (1 + p)k² times the amount by which the Rayleigh number lies below the oscillatory threshold Ro. -/
theorem hurwitz_expression_eq_distance_to_oscillatory_threshold (k b p t ra q Ro c0 c1 c2 : ℝ) (hk : 0 < k) (hb : 0 < b) (hp : 0 < p) (ht : 0 < t)
    (hra : 0 < ra) (eq : q = b ^ 2 + k ^ 2)
    (eRo : Ro = 2 * (1 + p) / k ^ 2 * (q ^ 3 + b ^ 2 * t * p ^ 2 / (1 + p) ^ 2))
    (ec0 : c0 = q ^ 3 + b ^ 2 * t - ra * k ^ 2)
    (ec1 : c1 = (2 + p) * q ^ 2 + (p * b ^ 2 * t - ra * k ^ 2) / q)
    (ec2 : c2 = (1 + 2 * p) * q) :
    c2 * c1 - p * c0 = (1 + p) * k ^ 2 * (Ro - ra) := by
  subst ec2 ec1 ec0 eRo eq
  field_simp
  ring

/-- At the Rayleigh number Ro, the growth-rate cubic is the product of s² + om2 and the linear factor p·s + (1 + 2p)q. -/
theorem growth_rate_cubic_factors_at_oscillatory_threshold (k b p t s q Ro om2 : ℝ) (hk : 0 < k) (hb : 0 < b) (hp : 0 < p) (ht : 0 < t) (hs : 0 < s)
    (eq : q = b ^ 2 + k ^ 2)
    (eRo : Ro = 2 * (1 + p) / k ^ 2 * (q ^ 3 + b ^ 2 * t * p ^ 2 / (1 + p) ^ 2))
    (eom2 : om2 = (1 - p) / (1 + p) * b ^ 2 * t / q - q ^ 2) :
    p * s ^ 3 + (1 + 2 * p) * (b ^ 2 + k ^ 2) * s ^ 2 + ((2 + p) * (b ^ 2 + k ^ 2) ^ 2 + (p * b ^ 2 * t - Ro * k ^ 2) / (b ^ 2 + k ^ 2)) * s + ((b ^ 2 + k ^ 2) ^ 3 + b ^ 2 * t - Ro * k ^ 2) = (s ^ 2 + om2) * (p * s + (1 + 2 * p) * q) := by
  subst eom2 eRo eq
  field_simp
  ring

/-- This is the derivative of the lowest mode's steady threshold with respect to the squared horizontal wavenumber x, at fixed Taylor number. -/
theorem deriv_steady_threshold_wrt_squared_wavenumber (t x : ℝ) (ht : 0 < t) (hx : 0 < x) :
    deriv (fun x ↦ ((π ^ 2 + x) ^ 3 + π ^ 2 * t) / x) x = (2 * x ^ 3 + 3 * π ^ 2 * x ^ 2 - π ^ 6 - π ^ 2 * t) / x ^ 2 := by
  have hder : HasDerivAt (fun x ↦ ((π ^ 2 + x) ^ 3 + π ^ 2 * t) / x) _ x :=
    ((((hasDerivAt_id' _).const_add (π ^ 2)).fun_pow 3).add_const (π ^ 2 * t)).fun_div (hasDerivAt_id' _) (by positivity)
  rw [hder.deriv]
  ring

/-- If the squared horizontal wavenumber x satisfies 2x³ = π²t, the lowest mode's steady threshold is 3x² times one plus a correction in π²/x. -/
theorem steady_threshold_at_trial_wavenumber (x : ℝ) (hx : 0 < x) :
    ((π ^ 2 + x) ^ 3 + 2 * x ^ 3) / x = 3 * x ^ 2 * (1 + ((1 + π ^ 2 / x) ^ 3 - 1) / 3) := by
  field_simp
  ring

/-- With b²t replaced by 2x³(1 + p)²/p² and q by x, the expression for the squared frequency om2 becomes x²(2 − 3p²)/p². -/
theorem squared_frequency_with_leading_order_substitutions (p x : ℝ) (hp : 0 < p) (hx : 0 < x) :
    2 * x ^ 3 * (1 + p) ^ 2 / p ^ 2 * (1 - p) / ((1 + p) * x) - x ^ 2 = x ^ 2 * (2 - 3 * p ^ 2) / p ^ 2 := by
  field_simp
  ring

end SteadyAndOscillatoryConvectionInA
